import Mathlib

/-!
# Hydrogen gas slug in an etching hole: meniscus motion and relaxation

The floor of a liquid-filled hole (depth hs, cross-section As) is etched, emitting hydrogen at uniform molar flux Js. A gas slug spans the hole above a liquid layer of fixed thickness dl. Its upper meniscus, taken as flat, lies at depth ss. Hydrogen escapes by steady one-dimensional diffusion (diffusivity Ds) to the mouth, where its concentration is zero. At the meniscus, Henry's law gives the concentration Ks·ps, with solubility Ks and constant hydrogen partial pressure ps. The gas is ideal; RTs is the gas constant times temperature. The slug holds ps·As·(hs − dl − ss)/RTs moles of hydrogen. The symbol speed is the time derivative of ss, positive towards the floor. Hp is the critical depth Ds·Ks·ps/Js, where the meniscus is stationary; Hx is that depth treated as an arbitrary positive number.
-/

open Real

namespace HydrogenGasSlugInAnEtching

/-- If the meniscus velocity is −(RTs·Js/ps)·(1 − Ds·Ks·ps/(Js·ss)), then the derivative of the slug's hydrogen amount with respect to ss, times this velocity, equals the supply from the floor minus the diffusive loss, As·(Js − Ds·Ks·ps/ss). -/
theorem meniscus_velocity_satisfies_hydrogen_balance (Js Ds Ks ps RTs As ss hs dl speed : ℝ) (hJs : 0 < Js) (hDs : 0 < Ds) (hKs : 0 < Ks)
    (hps : 0 < ps) (hRTs : 0 < RTs) (hAs : 0 < As) (hss : 0 < ss) (hhs : 0 < hs)
    (hdl : 0 < dl) (espeed : speed = (-(RTs * Js / ps)) * (1 - Ds * Ks * ps / (Js * ss))) :
    deriv (fun ss ↦ ps * As * (hs - dl - ss) / RTs) ss * speed = As * (Js - Ds * Ks * ps / ss) := by
  subst espeed
  have hder : HasDerivAt (fun ss ↦ ps * As * (hs - dl - ss) / RTs) _ ss :=
    (((hasDerivAt_id' _).const_sub (hs - dl)).const_mul (ps * As)).div_const RTs
  rw [hder.deriv]
  field_simp

/-- The derivative of the meniscus velocity −(RTs·Js/ps)·(1 − Hx/ss) with respect to the meniscus depth ss, taken at ss = Hx, is −RTs·Js/(ps·Hx). -/
theorem meniscus_velocity_slope_at_critical_depth (Js ps RTs Hx : ℝ) (hJs : 0 < Js) (hps : 0 < ps) (hRTs : 0 < RTs) (hHx : 0 < Hx) :
    deriv (fun ss ↦ (-(RTs * Js / ps)) * (1 - Hx / ss)) Hx = (-RTs) * Js / (ps * Hx) := by
  have hder : HasDerivAt (fun ss ↦ (-(RTs * Js / ps)) * (1 - Hx / ss)) _ Hx :=
    (((hasDerivAt_const _ Hx).fun_div (hasDerivAt_id' _) (by positivity)).const_sub 1).const_mul (-(RTs * Js / ps))
  rw [hder.deriv]
  field_simp
  ring

/-- At the critical depth Hp = Ds·Ks·ps/Js, the diffusion time Hp²/Ds divided by the relaxation time ps·Hp/(RTs·Js) equals the dimensionless solubility Ks·RTs. -/
theorem diffusion_time_over_relaxation_time_eq_dimensionless_solubility (Js Ds Ks ps RTs Hp : ℝ) (hJs : 0 < Js) (hDs : 0 < Ds) (hKs : 0 < Ks) (hps : 0 < ps)
    (hRTs : 0 < RTs) (eHp : Hp = Ds * Ks * ps / Js) :
    Hp ^ 2 / Ds / (ps * Hp / (RTs * Js)) = Ks * RTs := by
  subst eHp
  field_simp

end HydrogenGasSlugInAnEtching
